import Mathlib

/-!
# Potential and temperature in a Joule-heated conical metal filament

A metal filament has the shape of a truncated cone and carries a steady current. Its contacts are spherical caps at distances r1 and r2 from the apex, with potentials −Vs/2 and +Vs/2, where Vs is the voltage across the filament. Both contacts are held at the absolute temperature Ts. The side surface passes neither current nor heat, the resistivity is constant, and thermoelectric effects are neglected. The thermal conductivity is L·σ·T (Wiedemann–Franz law), with the Lorenz number L, the electrical conductivity σ and the local temperature T. At distance r from the apex, the potential is φ(r) = Vs·((1/r1 − 1/r)/(1/r1 − 1/r2) − 1/2), and the temperature follows from T² = Ts² + Vs²/(4L) − φ²/L. The theorems evaluate these two formulas at particular distances.
-/

open Real

namespace PotentialAndTemperatureInAJoule

/-- At the contact r = r1, the temperature formula gives T² = Ts². -/
theorem temperature_sq_at_contact_r1 (r1 r2 Vs L Ts : ℝ) (hr1 : 0 < r1) (hr2 : 0 < r2) (hVs : 0 < Vs) (hL : 0 < L)
    (hTs : 0 < Ts) (hne : 1 / r1 - 1 / r2 ≠ 0) :
    Ts ^ 2 + Vs ^ 2 / (4 * L) - (Vs * ((1 / r1 - 1 / r1) / (1 / r1 - 1 / r2) - 1 / 2)) ^ 2 / L = Ts ^ 2 := by
  ring

/-- At the contact r = r2, the temperature formula gives T² = Ts². -/
theorem temperature_sq_at_contact_r2 (r1 r2 Vs L Ts : ℝ) (hr1 : 0 < r1) (hr2 : 0 < r2) (hVs : 0 < Vs) (hL : 0 < L)
    (hTs : 0 < Ts) (hne : 1 / r1 - 1 / r2 ≠ 0) :
    Ts ^ 2 + Vs ^ 2 / (4 * L) - (Vs * ((1 / r1 - 1 / r2) / (1 / r1 - 1 / r2) - 1 / 2)) ^ 2 / L = Ts ^ 2 := by
  grind

/-- The potential φ is zero at the distance 2·r1·r2/(r1 + r2) from the apex, the harmonic mean of the two contact distances. -/
theorem potential_zero_at_harmonic_mean_radius (r1 r2 Vs : ℝ) (hr1 : 0 < r1) (hr2 : 0 < r2) (hVs : 0 < Vs) (hne : 1 / r1 - 1 / r2 ≠ 0) :
    Vs * ((1 / r1 - 1 / (2 * r1 * r2 / (r1 + r2))) / (1 / r1 - 1 / r2) - 1 / 2) = 0 := by
  grind

end PotentialAndTemperatureInAJoule
